import Mathlib

/-!
# Wall growth in a trench with adsorbed accelerator

A long trench carries an adsorbed accelerator and is filled by plating from an electrolyte without accelerator. A surface with coverage θ (accelerator per area relative to a full layer) grows along its normal at speed v0 + v1·θ. The walls keep their initial coverage q, so each advances at speed sw = v0 + v1·q. Here v0 is the speed of a bare surface and v1 the speed added by a full layer. The share of the wall speed due to the accelerator is xs = v1·q/sw. With the ratio rr = v1/v0, the same share is written xr = rr·q/(1 + rr·q). The number 1/(1 + xr) is the exponent in the formula for the fraction of the trench width still open when the floor reaches full coverage.
-/

open Real

namespace WallGrowthInATrenchWith

/-- The ratio of the bare-surface speed to the wall speed is one minus the accelerator's share of the wall speed. -/
theorem bare_speed_over_wall_speed_eq_one_sub_accelerator_share (q v0 v1 sw xs : ℝ) (hq : 0 < q) (hv0 : 0 < v0) (hv1 : 0 < v1) (esw : sw = v0 + v1 * q)
    (exs : xs = v1 * q / sw) :
    v0 / sw = 1 - xs := by
  subst exs esw
  field_simp
  ring

/-- The speed added by a full accelerator layer, divided by the wall speed, equals the accelerator's share of the wall speed divided by the wall coverage. -/
theorem full_layer_added_speed_over_wall_speed_eq_share_div_coverage (q v0 v1 sw xs : ℝ) (hq : 0 < q) (hv0 : 0 < v0) (hv1 : 0 < v1) (esw : sw = v0 + v1 * q)
    (exs : xs = v1 * q / sw) :
    v1 / sw = xs / q := by
  subst exs esw
  field_simp

/-- The exponent 1/(1 + xr) equals (1 + rr·q)/(1 + 2·rr·q) in terms of the speed ratio rr and the initial coverage q. -/
theorem saturation_exponent_in_speed_ratio_and_coverage (q rr xr : ℝ) (hq : 0 < q) (hrr : 0 < rr) (exr : xr = rr * q / (1 + rr * q)) :
    1 / (1 + xr) = (1 + rr * q) / (1 + 2 * rr * q) := by
  subst exr
  field_simp
  ring

end WallGrowthInATrenchWith
